import Mathlib

/-!
# Thermal stress in the copper barrel of a plated through-hole

A plated through-hole in a circuit board is lined with a copper barrel. Barrel and surrounding laminate are modelled as linear elastic bars with constant properties, equal axial strain, uniform temperature and no external axial force, stress-free before a temperature rise xT.

The suffix c marks copper, b laminate: xEc, xEb are axial Young's moduli; xac, xab axial linear expansion coefficients; xAc, xAb (also gAc, gAb) cross-sectional areas; xKc, xKb axial rigidities (modulus times area). xh is the board thickness, xd the drilled hole diameter, xt the thickness of the inward plating, and xD the outer diameter of the laminate annulus loading the barrel. xe is a trial common strain, xeps the common strain at force balance, and xem = (xab − xac)·xT the mismatch strain. xk is the copper-to-laminate rigidity ratio, and xg the barrel's axial stress per unit mismatch strain.
-/

open Real

namespace ThermalStressInTheCopperBarrel

/-- At fixed hole diameter, the derivative of the copper cross-section π·xt·(xd − xt) with respect to the plating thickness xt is π·(xd − 2·xt). -/
theorem copper_area_derivative_in_plating_thickness (xt xd : ℝ) (hxt : 0 < xt) (hxd : 0 < xd) :
    deriv (fun xt ↦ π * xt * (xd - xt)) xt = π * (xd - 2 * xt) := by
  have hder : HasDerivAt (fun xt ↦ π * xt * (xd - xt)) _ xt :=
    ((hasDerivAt_id' _).const_mul π).fun_mul ((hasDerivAt_id' _).const_sub xd)
  rw [hder.deriv]
  ring

/-- The derivative of the elastic energy of barrel and laminate with respect to their common strain vanishes at the force-balance strain xeps = (xKc·xac + xKb·xab)·xT/(xKc + xKb). -/
theorem elastic_energy_stationary_at_force_balance (xEc xEb xAc xAb xac xab xT xh xKb xKc xeps : ℝ) (hxEc : 0 < xEc) (hxEb : 0 < xEb)
    (hxAc : 0 < xAc) (hxAb : 0 < xAb) (hxac : 0 < xac) (hxab : 0 < xab) (hxT : 0 < xT)
    (hxh : 0 < xh) (exKb : xKb = xEb * xAb) (exKc : xKc = xEc * xAc)
    (exeps : xeps = (xKc * xac + xKb * xab) * xT / (xKc + xKb)) :
    deriv (fun xe ↦ xh / 2 * (xEc * xAc * (xe - xac * xT) ^ 2 + xEb * xAb * (xe - xab * xT) ^ 2)) xeps + 1 = 1 := by
  subst exeps exKc exKb
  have hder : HasDerivAt (fun xe ↦ xh / 2 * (xEc * xAc * (xe - xac * xT) ^ 2 + xEb * xAb * (xe - xab * xT) ^ 2)) _ ((xEc * xAc * xac + xEb * xAb * xab) * xT / (xEc * xAc + xEb * xAb)) :=
    (((((hasDerivAt_id' _).sub_const (xac * xT)).fun_pow 2).const_mul (xEc * xAc)).fun_add ((((hasDerivAt_id' _).sub_const (xab * xT)).fun_pow 2).const_mul (xEb * xAb))).const_mul (xh / 2)
  rw [hder.deriv]
  field_simp
  ring

/-- At the force-balance strain, the elastic energy of barrel and laminate equals (xh/2)·xKc·xKb/(xKc + xKb) times the square of the mismatch strain. -/
theorem elastic_energy_at_force_balance (xEc xEb xAc xAb xac xab xT xh xKb xKc xem xeps : ℝ) (hxEc : 0 < xEc) (hxEb : 0 < xEb)
    (hxAc : 0 < xAc) (hxAb : 0 < xAb) (hxac : 0 < xac) (hxab : 0 < xab) (hxT : 0 < xT)
    (hxh : 0 < xh) (exKb : xKb = xEb * xAb) (exKc : xKc = xEc * xAc)
    (exem : xem = (xab - xac) * xT)
    (exeps : xeps = (xKc * xac + xKb * xab) * xT / (xKc + xKb)) :
    xh / 2 * (xEc * xAc * (xeps - xac * xT) ^ 2 + xEb * xAb * (xeps - xab * xT) ^ 2) = xh / 2 * xKc * xKb / (xKc + xKb) * xem ^ 2 := by
  subst exeps exem exKc exKb
  field_simp
  ring

/-- With the annular cross-sections of copper and laminate, the barrel stress per unit mismatch strain, xEc·xEb·gAb/(xEc·gAc + xEb·gAb), equals xEc/(1 + xk), where xk = 4·xEc·xt·(xd − xt)/(xEb·(xD² − xd²)). The denominators are assumed nonzero. -/
theorem barrel_stress_per_mismatch_strain_from_rigidity_ratio (xEc xEb xt xd xD gAb gAc xg xk : ℝ) (hxEc : 0 < xEc) (hxEb : 0 < xEb) (hxt : 0 < xt)
    (hxd : 0 < xd) (hxD : 0 < xD) (hne : xEc * gAc + xEb * gAb ≠ 0)
    (hne1 : xEb * (xD ^ 2 - xd ^ 2) ≠ 0) (hne2 : 1 + xk ≠ 0)
    (egAb : gAb = π * (xD ^ 2 - xd ^ 2) / 4) (egAc : gAc = π * xt * (xd - xt))
    (exg : xg = xEc * xEb * gAb / (xEc * gAc + xEb * gAb))
    (exk : xk = 4 * xEc * xt * (xd - xt) / (xEb * (xD ^ 2 - xd ^ 2))) :
    xg = xEc / (1 + xk) := by
  subst exk exg egAc egAb
  grind

end ThermalStressInTheCopperBarrel
